import Mathlib

/-!
# Electronic polarization and the force on ions in an insulating oxide

A bulk insulating oxide is made of cells of length d along an axis. Each cell holds one plane of a particular kind of ion, with n such ions per area. These planes are all displaced by x along the axis, while all other ions stay fixed. The elementary charge is q and the Born charge number of the displaced ions is z, so the displacement contributes n·q·z·x/d to the polarization. The electronic polarization is p, the electronic susceptibility with fixed ions is ch, and the vacuum permittivity is e0. The displacement field along the axis is s, and the macroscopic field is (s − p − n·q·z·x/d)/e0. The model energy per area of one cell is the field energy d·(s − p − n·q·z·x/d)²/(2·e0) plus the electronic polarization energy d·p²/(2·e0·ch). The value pmin of p is ch·(s − n·q·z·x/d)/(1 + ch).
-/

open Real

namespace ElectronicPolarizationAndTheForceOn

/-- At fixed displacement field and fixed ion displacement, the derivative of the model energy with respect to the electronic polarization is zero at pmin. -/
theorem energy_stationary_at_electronic_polarization (x s n q z d ch e0 pmin : ℝ) (hx : 0 < x) (hs : 0 < s) (hn : 0 < n) (hq : 0 < q)
    (hz : 0 < z) (hd : 0 < d) (hch : 0 < ch) (he0 : 0 < e0)
    (epmin : pmin = ch * (s - n * q * z * x / d) / (1 + ch)) :
    deriv (fun p ↦ d * (s - p - n * q * z * x / d) ^ 2 / (2 * e0) + d * p ^ 2 / (2 * e0 * ch)) pmin = 0 := by
  subst epmin
  have hder : HasDerivAt (fun p ↦ d * (s - p - n * q * z * x / d) ^ 2 / (2 * e0) + d * p ^ 2 / (2 * e0 * ch)) _ (ch * (s - n * q * z * x / d) / (1 + ch)) :=
    ((((((hasDerivAt_id' _).const_sub s).sub_const (n * q * z * x / d)).fun_pow 2).const_mul d).div_const (2 * e0)).fun_add ((((hasDerivAt_id' _).fun_pow 2).const_mul d).div_const (2 * e0 * ch))
  rw [hder.deriv]
  field_simp
  ring

/-- With the electronic polarization set to ch·(s − n·q·z·x/d)/(1 + ch) for each x, the force per ion at x = 0, taken as minus the derivative of the model energy with respect to x at fixed s, divided by n, is q·z·s/(e0·(1 + ch)). -/
theorem force_per_ion_at_zero_displacement (s n q z d ch e0 : ℝ) (hs : 0 < s) (hn : 0 < n) (hq : 0 < q) (hz : 0 < z) (hd : 0 < d)
    (hch : 0 < ch) (he0 : 0 < e0) :
    (-deriv (fun x ↦ d * (s - ch * (s - n * q * z * x / d) / (1 + ch) - n * q * z * x / d) ^ 2 / (2 * e0) + d * (ch * (s - n * q * z * x / d) / (1 + ch)) ^ 2 / (2 * e0 * ch)) 0) / n = q * z * s / (e0 * (1 + ch)) := by
  have hder : HasDerivAt (fun x ↦ d * (s - ch * (s - n * q * z * x / d) / (1 + ch) - n * q * z * x / d) ^ 2 / (2 * e0) + d * (ch * (s - n * q * z * x / d) / (1 + ch)) ^ 2 / (2 * e0 * ch)) _ 0 :=
    (((((((((((hasDerivAt_id' _).const_mul (n * q * z)).div_const d).const_sub s).const_mul ch).div_const (1 + ch)).const_sub s).fun_sub (((hasDerivAt_id' _).const_mul (n * q * z)).div_const d)).fun_pow 2).const_mul d).div_const (2 * e0)).fun_add (((((((((hasDerivAt_id' _).const_mul (n * q * z)).div_const d).const_sub s).const_mul ch).div_const (1 + ch)).fun_pow 2).const_mul d).div_const (2 * e0 * ch))
  rw [hder.deriv]
  grind

end ElectronicPolarizationAndTheForceOn
